import Mathlib

/-!
# Magnetoresistance of a tunnel junction behind a parallel shunt

A magnetic tunnel junction has resistance RA in its antiparallel and RP in its parallel magnetic state. A shunt of conductance s, the same in both states, lies in parallel with it. The magnetoresistance ratio is the antiparallel minus the parallel resistance, divided by the parallel one.

To find the junction's own values, the total conductance is read in both states with n = 1, 2, 3, 4 identical links as the shunt. Am and Pm are the means of the four antiparallel and four parallel readings, and k is the conductance of one link, the common slope of two lines fitted by least squares. The junction's fitted antiparallel conductance is Am − 5k/2, its ratio is ts = (Pm − Am)/(Am − 5k/2), and xs = k/(Am − 5k/2) is the relative strength of one link. Reading errors are independent with standard deviation σ, so Am, Pm and k are uncorrelated with variances σ²/4, σ²/4 and σ²/10.
-/

open Real

namespace MagnetoresistanceOfATunnelJunctionBehind

/-- The magnetoresistance ratio of the junction with its shunt is the ratio of the junction alone, RA/RP − 1, divided by 1 + s·RA. -/
theorem shunted_ratio_eq_intrinsic_ratio_div (RA RP s : ℝ) (hRA : 0 < RA) (hRP : 0 < RP) (hs : 0 < s) :
    (1 / (1 / RA + s) - 1 / (1 / RP + s)) / (1 / (1 / RP + s)) = (RA / RP - 1) / (1 + s * RA) := by
  field_simp
  ring

/-- Multiplying the junction's own ratio by 1 − s·R′, where R′ = 1/(1/RA + s) is the antiparallel resistance measured with the shunt, gives the same result as dividing it by 1 + s·RA. -/
theorem shunted_ratio_from_measured_resistance (RA RP s : ℝ) (hRA : 0 < RA) (hRP : 0 < RP) (hs : 0 < s) :
    (RA / RP - 1) * (1 - s / (1 / RA + s)) = (RA / RP - 1) / (1 + s * RA) := by
  field_simp
  ring

/-- The first-order variance of the fitted ratio ts, in units of σ², is (1/2 + ts/2 + 7ts²/8)/(Am − 5k/2)². It is the sum of the squared derivatives of the ratio with respect to Pm, Am and k, weighted by 1/4, 1/4 and 1/10. -/
theorem first_order_variance_of_intrinsic_ratio (Am Pm k ts : ℝ) (hAm : 0 < Am) (hPm : 0 < Pm) (hk : 0 < k) (hne : Am - 5 * k / 2 ≠ 0)
    (hne1 : (Am - 5 * k / 2) ^ 2 ≠ 0) (ets : ts = (Pm - Am) / (Am - 5 * k / 2)) :
    (deriv (fun Pm ↦ (Pm - Am) / (Am - 5 * k / 2)) Pm) ^ 2 / 4 + (deriv (fun Am ↦ (Pm - Am) / (Am - 5 * k / 2)) Am) ^ 2 / 4 + (deriv (fun k ↦ (Pm - Am) / (Am - 5 * k / 2)) k) ^ 2 / 10 = (1 / 2 + ts / 2 + 7 * ts ^ 2 / 8) / (Am - 5 * k / 2) ^ 2 := by
  subst ets
  have hder1 : HasDerivAt (fun Pm ↦ (Pm - Am) / (Am - 5 * k / 2)) _ Pm :=
    ((hasDerivAt_id' _).sub_const Am).div_const (Am - 5 * k / 2)
  have hder2 : HasDerivAt (fun Am ↦ (Pm - Am) / (Am - 5 * k / 2)) _ Am :=
    ((hasDerivAt_id' _).const_sub Pm).fun_div ((hasDerivAt_id' _).sub_const (5 * k / 2)) hne
  have hder3 : HasDerivAt (fun k ↦ (Pm - Am) / (Am - 5 * k / 2)) _ k :=
    (hasDerivAt_const _ (Pm - Am)).fun_div ((((hasDerivAt_id' _).const_mul 5).div_const 2).const_sub Am) hne
  rw [hder1.deriv, hder2.deriv, hder3.deriv]
  grind

/-- The first-order variance of the relative link strength xs, in units of σ², is ((1 + 5xs/2)²/10 + xs²/4)/(Am − 5k/2)². It is the sum of the squared derivatives of the link strength with respect to Am and k, weighted by 1/4 and 1/10. -/
theorem first_order_variance_of_link_strength (Am k xs : ℝ) (hAm : 0 < Am) (hk : 0 < k) (hne : Am - 5 * k / 2 ≠ 0)
    (hne1 : (Am - 5 * k / 2) ^ 2 ≠ 0) (exs : xs = k / (Am - 5 * k / 2)) :
    (deriv (fun Am ↦ k / (Am - 5 * k / 2)) Am) ^ 2 / 4 + (deriv (fun k ↦ k / (Am - 5 * k / 2)) k) ^ 2 / 10 = ((1 + 5 * xs / 2) ^ 2 / 10 + xs ^ 2 / 4) / (Am - 5 * k / 2) ^ 2 := by
  subst exs
  have hder1 : HasDerivAt (fun Am ↦ k / (Am - 5 * k / 2)) _ Am :=
    (hasDerivAt_const _ k).fun_div ((hasDerivAt_id' _).sub_const (5 * k / 2)) hne
  have hder2 : HasDerivAt (fun k ↦ k / (Am - 5 * k / 2)) _ k :=
    (hasDerivAt_id' _).fun_div ((((hasDerivAt_id' _).const_mul 5).div_const 2).const_sub Am) hne
  rw [hder1.deriv, hder2.deriv]
  grind

end MagnetoresistanceOfATunnelJunctionBehind
